import Mathlib

/-!
# Stationary points of the lower surface in the linear plus quadratic Jahn–Teller model

An electronic doublet of a molecule with a threefold axis and vertical mirror planes couples to one doubly degenerate vibration with polar coordinates r and φ. Spin–orbit coupling is neglected, and the potential matrix is expanded to second order. Ks is the harmonic force constant, Fs the linear and Gs the quadratic coupling constant; all are positive. Bound nuclei require Gs < Ks/2. Measured from the conical intersection at the origin, the lower surface is

U₋ = Ks·r²/2 − r·√(Fs² + Gs²·r² + 2·Fs·Gs·r·cos 3φ).

On the ray φ = 0, which passes through a well, U₋ = Ks·r²/2 − Fs·r − Gs·r². The ray φ = π/3 separates two wells and meets an outer conical intersection at r = Fs/Gs. On it, for r ≤ Fs/Gs, U₋ = Ks·r²/2 − r·(Fs − Gs·r). The theorems concern these two radial profiles; derivatives are with respect to r.
-/

open Real

namespace StationaryPointsOfTheLowerSurface

/-- For Ks ≠ 2·Gs, the radial derivative of the profile along φ = 0 vanishes at r = Fs/(Ks − 2·Gs). The equation is written with Fs added to both sides. -/
theorem well_ray_profile_stationary (Fs Gs Ks : ℝ) (hFs : 0 < Fs) (hGs : 0 < Gs) (hKs : 0 < Ks) (hne : Ks - 2 * Gs ≠ 0) :
    deriv (fun r ↦ Ks * r ^ 2 / 2 - Fs * r - Gs * r ^ 2) (Fs / (Ks - 2 * Gs)) + Fs = Fs := by
  have hder : HasDerivAt (fun r ↦ Ks * r ^ 2 / 2 - Fs * r - Gs * r ^ 2) _ (Fs / (Ks - 2 * Gs)) :=
    (((((hasDerivAt_id' _).fun_pow 2).const_mul Ks).div_const 2).fun_sub ((hasDerivAt_id' _).const_mul Fs)).fun_sub (((hasDerivAt_id' _).fun_pow 2).const_mul Gs)
  rw [hder.deriv]
  grind

/-- For Ks ≠ 2·Gs, the profile along φ = 0 has the energy −Fs²/(2·(Ks − 2·Gs)) at r = Fs/(Ks − 2·Gs). -/
theorem well_ray_stationary_energy (Fs Gs Ks : ℝ) (hFs : 0 < Fs) (hGs : 0 < Gs) (hKs : 0 < Ks) (hne : Ks - 2 * Gs ≠ 0)
    (hne1 : 2 * (Ks - 2 * Gs) ≠ 0) :
    Ks * (Fs / (Ks - 2 * Gs)) ^ 2 / 2 - Fs * (Fs / (Ks - 2 * Gs)) - Gs * (Fs / (Ks - 2 * Gs)) ^ 2 = (-Fs ^ 2) / (2 * (Ks - 2 * Gs)) := by
  field_simp
  ring

/-- On the ray φ = π/3, inside the outer intersection, the radial derivative of the lower surface vanishes at r = Fs/(Ks + 2·Gs). The equation is written with Fs added to both sides. -/
theorem inner_barrier_profile_stationary (Fs Gs Ks : ℝ) (hFs : 0 < Fs) (hGs : 0 < Gs) (hKs : 0 < Ks) :
    deriv (fun r ↦ Ks * r ^ 2 / 2 - r * (Fs - Gs * r)) (Fs / (Ks + 2 * Gs)) + Fs = Fs := by
  have hder : HasDerivAt (fun r ↦ Ks * r ^ 2 / 2 - r * (Fs - Gs * r)) _ (Fs / (Ks + 2 * Gs)) :=
    ((((hasDerivAt_id' _).fun_pow 2).const_mul Ks).div_const 2).fun_sub ((hasDerivAt_id' _).fun_mul (((hasDerivAt_id' _).const_mul Gs).const_sub Fs))
  rw [hder.deriv]
  grind

/-- On the ray φ = π/3, the lower surface has the energy −Fs²/(2·(Ks + 2·Gs)) at r = Fs/(Ks + 2·Gs). -/
theorem inner_barrier_stationary_energy (Fs Gs Ks : ℝ) (hFs : 0 < Fs) (hGs : 0 < Gs) (hKs : 0 < Ks) :
    Ks * (Fs / (Ks + 2 * Gs)) ^ 2 / 2 - Fs / (Ks + 2 * Gs) * (Fs - Gs * (Fs / (Ks + 2 * Gs))) = (-Fs ^ 2) / (2 * (Ks + 2 * Gs)) := by
  field_simp
  ring

/-- At the outer conical intersection r = Fs/Gs on the ray φ = π/3, the lower surface has the energy Ks·Fs²/(2·Gs²). -/
theorem outer_conical_intersection_energy (Fs Gs Ks : ℝ) (hFs : 0 < Fs) (hGs : 0 < Gs) (hKs : 0 < Ks) :
    Ks * (Fs / Gs) ^ 2 / 2 - Fs / Gs * (Fs - Gs * (Fs / Gs)) = Ks * Fs ^ 2 / (2 * Gs ^ 2) := by
  field_simp
  ring

end StationaryPointsOfTheLowerSurface
